import Mathlib

/-!
# Adatom density on a mask stripe: edge values and loss into the edges

In selective growth of AlGaAs, aluminium adatoms form on a long SiO₂ mask stripe of full width w, with x measured from its centre line. They are created at the uniform rate Fs per unit area and time: the impinging precursor flux times the probability that a collision leaves an adatom. They diffuse with constant coefficient Ds and desorb after a mean time ta. The diffusion length is L = √(Ds·ta). Both edges, x = ±w/2, are perfect sinks.

The steady areal density n(x) obeys Ds·n″ − n/ta + Fs = 0, with primes denoting derivatives with respect to x. The theorems concern the profile

n(x) = Fs·ta·[1 − cosh(x/L)/cosh(w/(2L))],

whose prefactor Fs·ta is written Fs·L²/Ds in the flux theorem. The parameters w, L, Fs, Ds and ta are positive.
-/

open Real

namespace AdatomDensityOnAMaskStripe

/-- The adatom density profile is zero at the edge x = w/2. -/
theorem density_vanishes_at_right_edge (w L Fs ta : ℝ) (hw : 0 < w) (hL : 0 < L) (hFs : 0 < Fs) (hta : 0 < ta) :
    Fs * ta * (1 - cosh (w / 2 / L) / cosh (w / (2 * L))) = 0 := by
  field_simp
  ring

/-- The adatom density profile is zero at the edge x = −w/2. -/
theorem density_vanishes_at_left_edge (w L Fs ta : ℝ) (hw : 0 < w) (hL : 0 < L) (hFs : 0 < Fs) (hta : 0 < ta) :
    Fs * ta * (1 - cosh ((-w) / 2 / L) / cosh (w / (2 * L))) = 0 := by
  simp only [Real.sinh_eq, Real.cosh_eq, Real.tanh_eq_sinh_div_cosh]
  field_simp
  ring

/-- For the profile with prefactor Fs·L²/Ds, the rate at which adatoms diffuse into the two edges together, per unit length of stripe, is Ds·[n′(−w/2) − n′(w/2)] = 2·Fs·L·tanh(w/(2L)). -/
theorem total_diffusive_flux_into_edges (w L Ds Fs : ℝ) (hw : 0 < w) (hL : 0 < L) (hDs : 0 < Ds) (hFs : 0 < Fs) :
    Ds * (deriv (fun x ↦ Fs * L ^ 2 / Ds * (1 - cosh (x / L) / cosh (w / (2 * L)))) ((-w) / 2) - deriv (fun x ↦ Fs * L ^ 2 / Ds * (1 - cosh (x / L) / cosh (w / (2 * L)))) (w / 2)) = 2 * Fs * L * tanh (w / (2 * L)) := by
  have hder1 : HasDerivAt (fun x ↦ Fs * L ^ 2 / Ds * (1 - cosh (x / L) / cosh (w / (2 * L)))) _ ((-w) / 2) :=
    ((((hasDerivAt_id' _).div_const L).cosh.div_const (cosh (w / (2 * L)))).const_sub 1).const_mul (Fs * L ^ 2 / Ds)
  have hder2 : HasDerivAt (fun x ↦ Fs * L ^ 2 / Ds * (1 - cosh (x / L) / cosh (w / (2 * L)))) _ (w / 2) :=
    ((((hasDerivAt_id' _).div_const L).cosh.div_const (cosh (w / (2 * L)))).const_sub 1).const_mul (Fs * L ^ 2 / Ds)
  rw [hder1.deriv, hder2.deriv]
  simp only [Real.sinh_eq, Real.cosh_eq, Real.tanh_eq_sinh_div_cosh]
  field_simp
  ring

end AdatomDensityOnAMaskStripe
